import Mathlib

/-!
# Deuterium trapping at grain boundaries: trap occupancy and slope jump

Deuterium dissolved in a layered metal film diffuses through the lattice and is trapped reversibly at flat grain boundaries. Lattice and trap sites are singly occupied and in local equilibrium: θₜ/(1 − θₜ) = kk·th/(1 − th), where th is the lattice occupancy, θₜ the trap occupancy and kk the equilibrium constant.

The boundaries are planes of zero width a distance dd apart, with no resistance to crossing. A small deviation of the lattice occupancy from its uniform final value decays as exp(−s·t). Between planes its profile u obeys u″ = −kap²·u, with kap = √(s/D) and D the constant lattice diffusivity. The values of u at three successive planes are ul (left), uj (middle) and ur (right). In each layer, x is the distance from that layer's left plane.
-/

open Real

namespace DeuteriumTrappingAtGrainBoundariesTrap

/-- The derivative of the equilibrium trap occupancy kk·th/(1 + (kk − 1)·th) with respect to the lattice occupancy th is kk/(1 + (kk − 1)·th)². -/
theorem deriv_trap_occupancy_wrt_lattice_occupancy (th kk : ℝ) (hth : 0 < th) (hkk : 0 < kk) (hne : 1 + (kk - 1) * th ≠ 0)
    (hne1 : (1 + (kk - 1) * th) ^ 2 ≠ 0) :
    deriv (fun th ↦ kk * th / (1 + (kk - 1) * th)) th = kk / (1 + (kk - 1) * th) ^ 2 := by
  have hder : HasDerivAt (fun th ↦ kk * th / (1 + (kk - 1) * th)) _ th :=
    ((hasDerivAt_id' _).const_mul kk).fun_div (((hasDerivAt_id' _).const_mul (kk - 1)).const_add 1) hne
  rw [hder.deriv]
  ring

/-- For the sinusoidal profiles in the two layers that meet at the middle plane, the slope on the right of this plane minus the slope on its left is kap·(ur + ul − 2·uj·cos(kap·dd))/sin(kap·dd). -/
theorem slope_jump_at_boundary_plane (kap dd ul uj ur : ℝ) (hkap : 0 < kap) (hdd : 0 < dd) (hul : 0 < ul) (huj : 0 < uj)
    (hur : 0 < ur) (hne : sin (kap * dd) ≠ 0) :
    deriv (fun x ↦ (uj * sin (kap * (dd - x)) + ur * sin (kap * x)) / sin (kap * dd)) 0 - deriv (fun x ↦ (ul * sin (kap * (dd - x)) + uj * sin (kap * x)) / sin (kap * dd)) dd = kap * (ur + ul - 2 * uj * cos (kap * dd)) / sin (kap * dd) := by
  have hder1 : HasDerivAt (fun x ↦ (uj * sin (kap * (dd - x)) + ur * sin (kap * x)) / sin (kap * dd)) _ 0 :=
    (((((hasDerivAt_id' _).const_sub dd).const_mul kap).sin.const_mul uj).fun_add (((hasDerivAt_id' _).const_mul kap).sin.const_mul ur)).div_const (sin (kap * dd))
  have hder2 : HasDerivAt (fun x ↦ (ul * sin (kap * (dd - x)) + uj * sin (kap * x)) / sin (kap * dd)) _ dd :=
    (((((hasDerivAt_id' _).const_sub dd).const_mul kap).sin.const_mul ul).fun_add (((hasDerivAt_id' _).const_mul kap).sin.const_mul uj)).div_const (sin (kap * dd))
  rw [hder1.deriv, hder2.deriv]
  simp
  ring

end DeuteriumTrappingAtGrainBoundariesTrap
